import Mathlib

/-!
# Thermometer errors in the temperature coefficient of Young's modulus of a vibrating beam

A stress-free, isotropic beam of constant mass and constant Poisson's ratio vibrates freely and expands equally in all directions. Its frequency f then varies as √(E·L), with E Young's modulus and L the length. A thermometer indicates the temperature difference v from a reference temperature, while the true difference is et + (1 + dl)·v, with offset error et and gain error dl. The logarithm of f, up to a constant, is a1 times the temperature difference plus a2 times its square. In the first theorem a1 and a2 refer to the true difference, in the other two to the indicated one. There a3 is the derivative of ln L with respect to v, and the true modulus coefficient, the derivative of ln E with respect to true temperature at the reference temperature, is (2·a1 − a3)/(1 + dl) − 4·a2·et/(1 + dl)². The coefficients a1, a2 and a3 are taken as positive.
-/

open Real

namespace ThermometerErrorsInTheTemperatureCoefficient

/-- For positive offset and gain errors, the derivative of the logarithm of the frequency with respect to the indicated temperature difference, at indicated difference zero, is (1 + dl)·(a1 + 2·a2·et). -/
theorem indicated_frequency_slope_at_zero (dl et a1 a2 : ℝ) (hdl : 0 < dl) (het : 0 < et) (ha1 : 0 < a1) (ha2 : 0 < a2) :
    deriv (fun v ↦ a1 * (et + (1 + dl) * v) + a2 * (et + (1 + dl) * v) ^ 2) 0 = (1 + dl) * (a1 + 2 * a2 * et) := by
  have hder : HasDerivAt (fun v ↦ a1 * (et + (1 + dl) * v) + a2 * (et + (1 + dl) * v) ^ 2) _ 0 :=
    ((((hasDerivAt_id' _).const_mul (1 + dl)).const_add et).const_mul a1).fun_add (((((hasDerivAt_id' _).const_mul (1 + dl)).const_add et).fun_pow 2).const_mul a2)
  rw [hder.deriv]
  ring

/-- Without an offset error, the derivative of the true modulus coefficient with respect to the gain error, at zero gain error, is −(2·a1 − a3), the negative of the modulus coefficient inferred from the indicated temperatures. -/
theorem modulus_coefficient_deriv_gain_error (a1 a2 a3 : ℝ) (ha1 : 0 < a1) (ha2 : 0 < a2) (ha3 : 0 < a3) (hne : (1 + 0) ^ 2 ≠ 0) :
    deriv (fun dl ↦ (2 * a1 - a3) / (1 + dl) - 4 * a2 * 0 / (1 + dl) ^ 2) 0 = -(2 * a1 - a3) := by
  have hder : HasDerivAt (fun dl ↦ (2 * a1 - a3) / (1 + dl) - 4 * a2 * 0 / (1 + dl) ^ 2) _ 0 :=
    ((hasDerivAt_const _ (2 * a1 - a3)).fun_div ((hasDerivAt_id' _).const_add 1) (by positivity)).fun_sub ((hasDerivAt_const _ (4 * a2 * 0)).fun_div (((hasDerivAt_id' _).const_add 1).fun_pow 2) (by positivity))
  rw [hder.deriv]
  ring

/-- Without a gain error, the derivative of the true modulus coefficient with respect to the offset error, at zero offset error, is −4 times the quadratic frequency coefficient a2. -/
theorem modulus_coefficient_deriv_offset_error (a1 a2 a3 : ℝ) (ha1 : 0 < a1) (ha2 : 0 < a2) (ha3 : 0 < a3) (hne : (1 + 0) ^ 2 ≠ 0) :
    deriv (fun et ↦ (2 * a1 - a3) / (1 + 0) - 4 * a2 * et / (1 + 0) ^ 2) 0 = (-4) * a2 := by
  have hder : HasDerivAt (fun et ↦ (2 * a1 - a3) / (1 + 0) - 4 * a2 * et / (1 + 0) ^ 2) _ 0 :=
    (((hasDerivAt_id' _).const_mul (4 * a2)).div_const ((1 + 0) ^ 2)).const_sub ((2 * a1 - a3) / (1 + 0))
  rw [hder.deriv]
  ring

end ThermometerErrorsInTheTemperatureCoefficient
